import Mathlib

/-!
# Double-layer capacitance and overscreening in the Bazant–Storey–Kornyshev model

A liquid of monovalent ions, treated as an equilibrium lattice gas, borders a planar electrode. At distance x, the potential ψ gives the displacement εε₀(ℓ²ψ‴−ψ′), with permittivity εε₀ and correlation length ℓ = ell. Here u = eψ/(k_BT) is the reduced potential, gam the bulk fraction of occupied sites, occp and occm the local fractions holding cations and anions, and den = 1−gam+gam·cosh u.

Linear response gives ℓ²ψ⁗−ψ″+κ²ψ = 0, with Debye length 1/κ; d = κℓ, and k is the decay constant of a trial solution exp(−kx). Decaying solutions obey ψ″+ss·ψ′+pp·ψ = 0, with ss = √(1+2d)/ell and pp = d/ell². They oscillate for d > 1/2; sh is ss at d = 1/2. Unless stated otherwise, the wall condition is ψ‴(0) = 0.
-/

open Real

namespace DoubleLayerCapacitanceAndOverscreeningIn

/-- With site occupancies occp = (gam/2)·exp(−u)/den and occm = (gam/2)·exp(u)/den, the mean charge per site in units of e is occp − occm = −gam·sinh u/den. -/
theorem cation_minus_anion_occupancy (u gam den occm occp : ℝ) (hgam : 0 < gam) (hne : den ≠ 0)
    (eden : den = 1 - gam + gam * cosh u) (eoccm : occm = gam / 2 * exp u / den)
    (eoccp : occp = gam / 2 * exp (-u) / den) :
    occp - occm = (-gam) * sinh u / den := by
  subst eoccp eoccm eden
  simp only [Real.sinh_eq, Real.cosh_eq, Real.tanh_eq_sinh_div_cosh]
  field_simp
  ring

/-- The function sinh u/(1 − gam + gam·cosh u), to which the charge density is proportional, has derivative 1 with respect to u at u = 0, whatever the filling gam > 0. -/
theorem charge_response_slope_independent_of_filling (gam : ℝ) (hgam : 0 < gam) (hne : 1 - gam + gam * cosh 0 ≠ 0) :
    deriv (fun u ↦ sinh u / (1 - gam + gam * cosh u)) 0 = 1 := by
  have hder : HasDerivAt (fun u ↦ sinh u / (1 - gam + gam * cosh u)) _ 0 :=
    (hasDerivAt_id' _).sinh.fun_div (((hasDerivAt_id' _).cosh.const_mul gam).const_add (1 - gam)) (by positivity)
  rw [hder.deriv]
  norm_num

/-- The characteristic polynomial ell²·k⁴ − k² + (d/ell)² of the linearized potential equation factorizes as ell²·(k² − ss·k + pp)·(k² + ss·k + pp). -/
theorem characteristic_quartic_factorization (ell d k pp ss : ℝ) (hell : 0 < ell) (hd : 0 < d) (hk : 0 < k) (epp : pp = d / ell ^ 2)
    (ess : ss = √(1 + 2 * d) / ell) :
    ell ^ 2 * (k ^ 2 - ss * k + pp) * (k ^ 2 + ss * k + pp) = ell ^ 2 * k ^ 4 - k ^ 2 + (d / ell) ^ 2 := by
  subst ess epp
  grind

/-- The combination ss² − pp, the coefficient of ψ′ when ψ‴ is expressed through ψ′ and ψ, equals (1 + d)/ell². -/
theorem third_derivative_slope_coefficient_eq (ell d pp ss : ℝ) (hell : 0 < ell) (hd : 0 < d) (epp : pp = d / ell ^ 2)
    (ess : ss = √(1 + 2 * d) / ell) :
    ss ^ 2 - pp = (1 + d) / ell ^ 2 := by
  subst ess epp
  field_simp
  rw [Real.sq_sqrt (by positivity)]
  ring

/-- For the profile ψ/ψ(0) = (1 + sh·x/6)·exp(−sh·x/2) at the threshold d = 1/2, where sh = √2/ell, minus the derivative with respect to x at the wall is sh/3. -/
theorem wall_slope_of_threshold_profile (ell sh : ℝ) (hell : 0 < ell) (esh : sh = √2 / ell) :
    -deriv (fun x ↦ (1 + √2 / ell * x / 6) * exp ((-(√2 / ell)) * x / 2)) 0 = sh / 3 := by
  subst esh
  have hder : HasDerivAt (fun x ↦ (1 + √2 / ell * x / 6) * exp ((-(√2 / ell)) * x / 2)) _ 0 :=
    ((((hasDerivAt_id' _).const_mul (√2 / ell)).div_const 6).const_add 1).fun_mul (((hasDerivAt_id' _).const_mul (-(√2 / ell))).div_const 2).exp
  rw [hder.deriv]
  simp
  ring

/-- The polynomial (2d − 1)(d + 1)² + (2d + 1)(d − 1)², the numerator in the squared prefactor of the first ion layer's excess charge, equals 4d³. -/
theorem overscreening_prefactor_numerator_eq (d : ℝ) (hd : 0 < d) :
    (2 * d - 1) * (d + 1) ^ 2 + (2 * d + 1) * (d - 1) ^ 2 = 4 * d ^ 3 := by
  ring

/-- In the ratio √(1 + 2d)/(1 + d) of the zero-charge capacitance to the Debye value εε₀κ, the square of the denominator exceeds the square of the numerator by d². -/
theorem capacitance_ratio_difference_of_squares (d : ℝ) (hd : 0 < d) :
    (1 + d) ^ 2 - (1 + 2 * d) = d ^ 2 := by
  ring

/-- The expression d·(ss² − pp)/ss, which is the capacitance per unit area divided by εε₀ under the alternative wall condition ψ″(0) = 0, equals (d/ell)·(1 + d)/√(1 + 2d). -/
theorem capacitance_expression_for_zero_wall_curvature (ell d pp ss : ℝ) (hell : 0 < ell) (hd : 0 < d) (epp : pp = d / ell ^ 2)
    (ess : ss = √(1 + 2 * d) / ell) :
    d * (ss ^ 2 - pp) / ss = d / ell * (1 + d) / √(1 + 2 * d) := by
  subst ess epp
  field_simp
  rw [Real.sq_sqrt (by positivity)]
  ring

end DoubleLayerCapacitanceAndOverscreeningIn
